import Mathlib

/-!
# Gate barrier and tunnelling exponent in a charge-trap cell

Electrons tunnel from the negative gate of a charge-trap cell into its blocking layer. phi is the barrier energy at the gate, T the whole stack expressed as blocking-layer thickness, E the field magnitude in the blocking layer and q the elementary charge. The energy a = qET − phi stays constant at fixed gate voltage, trapped charge and substrate band bending. A triangular barrier has a WKB exponent proportional to phi^(3/2)/(a+phi). A barrier rise by the fraction r multiplies it by (1+r)^(3/2)/(1+r/u), where u = qET/phi before the rise; p = 1/r. fr is the blocking-layer thickness divided by T, and v = fr·qET/phi. For v < 1 the barrier is a trapezoid, and the logarithmic slope of the blocking layer's exponent in phi is (3(1+w)−fr(2+w))/(2(1+w)(1+w+w²)), with w = √(1−v).
-/

open Real

namespace GateBarrierAndTunnellingExponentIn

/-- For a triangular barrier with constant a > 0, the logarithmic slope of the tunnelling exponent with respect to the barrier phi is 3/2 − phi/(a + phi). -/
theorem triangular_exponent_log_slope_in_barrier (phi a : ℝ) (hphi : 0 < phi) (ha : 0 < a) :
    phi * deriv (fun phi ↦ log ((√phi) ^ 3 / (a + phi))) phi = 3 / 2 - phi / (a + phi) := by
  have hder : HasDerivAt (fun phi ↦ log ((√phi) ^ 3 / (a + phi))) _ phi :=
    ((((hasDerivAt_id' _).sqrt (by positivity)).fun_pow 3).fun_div ((hasDerivAt_id' _).const_add a) (by positivity)).log (by positivity)
  rw [hder.deriv]
  grind

/-- The triangular-barrier formula for the ratio of new to old exponent has the derivative 3/2 − 1/u with respect to the relative barrier rise r at r = 0. -/
theorem exponent_ratio_slope_at_small_barrier_rise (u : ℝ) (hu : 0 < u) (hne : 1 + 0 / u ≠ 0) :
    deriv (fun r ↦ (√(1 + r)) ^ 3 / (1 + r / u)) 0 = 3 / 2 - 1 / u := by
  have hder : HasDerivAt (fun r ↦ (√(1 + r)) ^ 3 / (1 + r / u)) _ 0 :=
    ((((hasDerivAt_id' _).const_add 1).sqrt (by positivity)).fun_pow 3).fun_div (((hasDerivAt_id' _).div_const u).const_add 1) (by positivity)
  rw [hder.deriv]
  ring

/-- Divided by u√r and written in p = 1/r, the triangular-barrier formula for the exponent ratio becomes (1 + p)^(3/2)/(1 + u·p). Its derivative with respect to p at p = 0 is 3/2 − u. -/
theorem scaled_exponent_ratio_slope_at_large_barrier_rise (u : ℝ) (hu : 0 < u) (hne : 1 + u * 0 ≠ 0) :
    deriv (fun p ↦ (√(1 + p)) ^ 3 / (1 + u * p)) 0 = 3 / 2 - u := by
  have hder : HasDerivAt (fun p ↦ (√(1 + p)) ^ 3 / (1 + u * p)) _ 0 :=
    ((((hasDerivAt_id' _).const_add 1).sqrt (by positivity)).fun_pow 3).fun_div (((hasDerivAt_id' _).const_mul u).const_add 1) (by positivity)
  rw [hder.deriv]
  ring

/-- At v = 0, where w = 1, the formula for the logarithmic slope of the trapezoid exponent gives 1/2 − fr/4. -/
theorem trapezoid_log_slope_at_zero_blocking_drop (fr : ℝ) (hfr : 0 < fr) :
    (3 * (1 + 1) - fr * (2 + 1)) / (2 * (1 + 1) * (1 + 1 + 1 ^ 2)) = 1 / 2 - fr / 4 := by
  ring

/-- The logarithmic slope of the trapezoid exponent, as a function of v at constant fr, has the derivative 1/4 − 7·fr/48 at v = 0. -/
theorem trapezoid_log_slope_derivative_at_zero_blocking_drop (fr : ℝ) (hfr : 0 < fr) (hne : 2 * (1 + √(1 - 0)) * (1 + √(1 - 0) + (√(1 - 0)) ^ 2) ≠ 0) :
    deriv (fun v ↦ (3 * (1 + √(1 - v)) - fr * (2 + √(1 - v))) / (2 * (1 + √(1 - v)) * (1 + √(1 - v) + (√(1 - v)) ^ 2))) 0 = 1 / 4 - 7 * fr / 48 := by
  have hder : HasDerivAt (fun v ↦ (3 * (1 + √(1 - v)) - fr * (2 + √(1 - v))) / (2 * (1 + √(1 - v)) * (1 + √(1 - v) + (√(1 - v)) ^ 2))) _ 0 :=
    ((((((hasDerivAt_id' _).const_sub 1).sqrt (by positivity)).const_add 1).const_mul 3).fun_sub (((((hasDerivAt_id' _).const_sub 1).sqrt (by positivity)).const_add 2).const_mul fr)).fun_div ((((((hasDerivAt_id' _).const_sub 1).sqrt (by positivity)).const_add 1).const_mul 2).fun_mul (((((hasDerivAt_id' _).const_sub 1).sqrt (by positivity)).const_add 1).fun_add ((((hasDerivAt_id' _).const_sub 1).sqrt (by positivity)).fun_pow 2))) (by positivity)
  rw [hder.deriv]
  ring

/-- At v = 1, where w = 0 and the trapezoid becomes a triangle, the formula for the logarithmic slope of the trapezoid exponent gives 3/2 − fr. -/
theorem trapezoid_log_slope_at_triangle_onset (fr : ℝ) (hfr : 0 < fr) (hne : 2 * (1 + 0) * (1 + 0 + 0 ^ 2) ≠ 0) :
    (3 * (1 + 0) - fr * (2 + 0)) / (2 * (1 + 0) * (1 + 0 + 0 ^ 2)) = 3 / 2 - fr := by
  ring

end GateBarrierAndTunnellingExponentIn
